import Mathlib

/-!
# Germanium segregation in the surface layer of SiGe growing on silicon

A SiGe alloy grows on silicon monolayer by monolayer. After each arrival, the top two layers, both ideal mixtures, exchange atoms until equilibrium; deeper layers are frozen. Swapping a lower Ge atom with a top Si atom lowers the energy by Eₛ. With Kk = exp(Eₛ/(k_B·T)) at temperature T, a lower layer of Ge fraction x is in equilibrium with a top layer of Ge fraction f(x) = Kk·x/(1+(Kk−1)·x). In steady growth the buried layer has the supplied composition, so in the steady-state theorems x is also the alloy's Ge fraction, and f(x)−x is the steady surface excess in monolayers. Further, q = √Kk, and m is the total Ge content of the two exchanging layers in monolayers. All variables are assumed positive and all denominators nonzero.
-/

open Real

namespace GermaniumSegregationInTheSurfaceLayer

/-- For a top layer of Ge fraction f(x), the Ge-to-Si ratio f(x)/(1−f(x)) is Kk times the ratio x/(1−x) of the layer beneath. -/
theorem top_layer_ge_si_ratio (x Kk : ℝ) (hx : 0 < x) (hKk : 0 < Kk) (hne : 1 - Kk * x / (1 + (Kk - 1) * x) ≠ 0)
    (hne1 : 1 + (Kk - 1) * x ≠ 0) (hne2 : 1 - x ≠ 0) :
    Kk * x / (1 + (Kk - 1) * x) / (1 - Kk * x / (1 + (Kk - 1) * x)) = Kk * x / (1 - x) := by
  grind

/-- The steady excess f(x)−x of Ge in the surface layer over the alloy fraction x equals (Kk−1)·x·(1−x)/(1+(Kk−1)·x). -/
theorem steady_excess_closed_form (x Kk : ℝ) (hx : 0 < x) (hKk : 0 < Kk) (hne : 1 + (Kk - 1) * x ≠ 0) :
    Kk * x / (1 + (Kk - 1) * x) - x = (Kk - 1) * x * (1 - x) / (1 + (Kk - 1) * x) := by
  grind

/-- The derivative of the steady excess with respect to the alloy's Ge fraction x is Kk/(1+(Kk−1)·x)² − 1. -/
theorem steady_excess_derivative (x Kk : ℝ) (hx : 0 < x) (hKk : 0 < Kk) (hne : 1 + (Kk - 1) * x ≠ 0)
    (hne1 : (1 + (Kk - 1) * x) ^ 2 ≠ 0) :
    deriv (fun x ↦ (Kk - 1) * x * (1 - x) / (1 + (Kk - 1) * x)) x = Kk / (1 + (Kk - 1) * x) ^ 2 - 1 := by
  have hder : HasDerivAt (fun x ↦ (Kk - 1) * x * (1 - x) / (1 + (Kk - 1) * x)) _ x :=
    (((hasDerivAt_id' _).const_mul (Kk - 1)).fun_mul ((hasDerivAt_id' _).const_sub 1)).fun_div (((hasDerivAt_id' _).const_mul (Kk - 1)).const_add 1) hne
  rw [hder.deriv]
  field_simp
  ring

/-- With Kk = q², an alloy of Ge fraction 1/(1+q) has the steady surface Ge fraction q/(1+q). -/
theorem steady_surface_fraction_at_inv_one_add_q (q : ℝ) (hq : 0 < q) (hne : 1 + (q ^ 2 - 1) * (1 / (1 + q)) ≠ 0) :
    q ^ 2 * (1 / (1 + q)) / (1 + (q ^ 2 - 1) * (1 / (1 + q))) = q / (1 + q) := by
  grind

/-- With Kk = q², the difference between (q−1)/(q+1) and the steady excess at alloy fraction x equals (q−1)/(q+1) times ((1+q)·x−1)²/(1+(q²−1)·x). -/
theorem steady_excess_gap_factorization (x q : ℝ) (hx : 0 < x) (hq : 0 < q) (hne : 1 + (q ^ 2 - 1) * x ≠ 0) :
    (q - 1) / (q + 1) - (q ^ 2 - 1) * x * (1 - x) / (1 + (q ^ 2 - 1) * x) = (q - 1) / (q + 1) * ((1 + q) * x - 1) ^ 2 / (1 + (q ^ 2 - 1) * x) := by
  field_simp
  ring

/-- The residual x + f(x) − m of the Ge balance of the two exchanging layers, multiplied by 1+(Kk−1)·x, equals the quadratic (Kk−1)·x² + (Kk+1−(Kk−1)·m)·x − m in the lower layer's Ge fraction x. -/
theorem ge_balance_as_quadratic_in_buried_fraction (x m Kk : ℝ) (hx : 0 < x) (hm : 0 < m) (hKk : 0 < Kk) (hne : 1 + (Kk - 1) * x ≠ 0) :
    (x + Kk * x / (1 + (Kk - 1) * x) - m) * (1 + (Kk - 1) * x) = (Kk - 1) * x ^ 2 + (Kk + 1 - (Kk - 1) * m) * x - m := by
  grind

end GermaniumSegregationInTheSurfaceLayer
